import Mathlib

/-!
# Singlet pairing vertex and form factors in the RPA for the Hubbard model

Consider the paramagnetic Hubbard model on a square lattice with lattice constant 1 and on-site repulsion U > 0. In the random phase approximation (RPA), the static spin and charge susceptibilities are χs = χ₀/(1 − Uχ₀) and χc = χ₀/(1 + Uχ₀), where χ₀ > 0 is the bare susceptibility per spin at a given momentum transfer. Summing the bare U, bubbles and ladders for Uχ₀ < 1 gives the singlet pairing vertex Vs = U + (3/2)U²χs − (1/2)U²χc, taken here as given. In the theorems, u is U and y is χ₀.

For singlet pairs, the nearest-neighbour part of Vs involves two form factors: gd = cos kx − cos ky (d(x²−y²) wave) and gs = cos kx + cos ky (extended s wave). Here kx and ky are the components of the electron wave vector.
-/

open Real

namespace SingletPairingVertexAndFormFactors

/-- For U > 0, χ₀ > 0 and Uχ₀ ≠ 1, the derivative of the singlet vertex Vs with respect to χ₀ at fixed U is (U²/2)[3/(1 − Uχ₀)² − 1/(1 + Uχ₀)²]. -/
theorem singlet_vertex_deriv_wrt_bare_susceptibility (u y : ℝ) (hu : 0 < u) (hy : 0 < y) (hne : 1 - u * y ≠ 0) (hne1 : (1 - u * y) ^ 2 ≠ 0) :
    deriv (fun y ↦ u + 3 * u ^ 2 * (y / (1 - u * y)) / 2 - u ^ 2 * (y / (1 + u * y)) / 2) y = u ^ 2 * (3 / (1 - u * y) ^ 2 - 1 / (1 + u * y) ^ 2) / 2 := by
  have hder : HasDerivAt (fun y ↦ u + 3 * u ^ 2 * (y / (1 - u * y)) / 2 - u ^ 2 * (y / (1 + u * y)) / 2) _ y :=
    (((((hasDerivAt_id' _).fun_div (((hasDerivAt_id' _).const_mul u).const_sub 1) hne).const_mul (3 * u ^ 2)).div_const 2).const_add u).fun_sub ((((hasDerivAt_id' _).fun_div (((hasDerivAt_id' _).const_mul u).const_add 1) (by positivity)).const_mul (u ^ 2)).div_const 2)
  rw [hder.deriv]
  ring

/-- The square of the d(x²−y²) form factor minus the square of the extended s-wave form factor equals −4 cos kx cos ky. -/
theorem d_wave_sq_sub_extended_s_wave_sq (kx ky gd gs : ℝ) (egd : gd = cos kx - cos ky) (egs : gs = cos kx + cos ky) :
    gd ^ 2 - gs ^ 2 = (-4) * cos kx * cos ky := by
  subst egs egd
  ring

end SingletPairingVertexAndFormFactors
